import Mathlib

/-!
# Plane stress in a cubic crystal film

A linear elastic film of a cubic crystal has its cube axes along x, y and z, with z normal to the film. The normal strains along x, y and z, measured from the stress-free crystal, are e1, e2 and e3. The elastic constants C₁₁ and C₁₂ are p11 and p12, both taken as positive. Hooke's law gives the normal stresses σxx = p11·e1 + p12·(e2 + e3) and σzz = p11·e3 + p12·(e1 + e2). The strain along the film normal is set to e3 = −(p12/p11)·(e1 + e2).
-/

open Real

namespace PlaneStressInACubicCrystal

/-- For the given strain e3 along the film normal, the normal stress σzz from Hooke's law is zero. -/
theorem normal_stress_along_film_normal_eq_zero (p11 p12 e1 e2 e3 : ℝ) (hp11 : 0 < p11) (hp12 : 0 < p12)
    (ee3 : e3 = (-(p12 / p11)) * (e1 + e2)) :
    p11 * e3 + p12 * (e1 + e2) = 0 := by
  subst ee3
  field_simp
  ring

/-- For the given strain e3, the normal stress σxx depends on the in-plane strains e1 and e2 alone, with the coefficients p11 − p12²/p11 and p12 − p12²/p11. -/
theorem in_plane_normal_stress_eq_reduced_hooke_law (p11 p12 e1 e2 e3 : ℝ) (hp11 : 0 < p11) (hp12 : 0 < p12)
    (ee3 : e3 = (-(p12 / p11)) * (e1 + e2)) :
    p11 * e1 + p12 * (e2 + e3) = (p11 - p12 ^ 2 / p11) * e1 + (p12 - p12 ^ 2 / p11) * e2 := by
  subst ee3
  ring

end PlaneStressInACubicCrystal
